import Mathlib

/-!
# Coulomb interaction near a metal gate

A semiconductor of uniform static dielectric constant κ fills the half-space z > 0 above an ideal metal gate at z = 0. Two electrons sit at heights z and zp. At in-plane wave number q, the Fourier transform of their interaction energy, in units of e²/(2ε₀κq), is taken as exp(−q|z − zp|) − exp(−q(z + zp)).

With both electrons in one layer at distance d from the gate, y1 and y2 are readings of this transform, now in full units, at the wave numbers q₁ and 2q₁. In this model X = 2·y2/y1 − 1 equals exp(−2q₁d), so that −log X = 2q₁d. K = (1 − X)/y1 equals 2ε₀q₁κ/e², which is proportional to κ at fixed q₁. P = y1·(1 + X + X²)/3 is the value predicted for a reading at 3q₁.
-/

open Real

namespace CoulombInteractionNearAMetalGate

/-- At z = zp, the slope in z of the scaled interaction is larger by 2q for the expression valid below zp than for the one valid above it. -/
theorem slope_drop_at_electron_height (q zp : ℝ) (hq : 0 < q) (hzp : 0 < zp) :
    deriv (fun z ↦ exp ((-q) * (zp - z)) - exp ((-q) * (z + zp))) zp - deriv (fun z ↦ exp ((-q) * (z - zp)) - exp ((-q) * (z + zp))) zp = 2 * q := by
  have hder1 : HasDerivAt (fun z ↦ exp ((-q) * (zp - z)) - exp ((-q) * (z + zp))) _ zp :=
    (((hasDerivAt_id' _).const_sub zp).const_mul (-q)).exp.fun_sub (((hasDerivAt_id' _).add_const zp).const_mul (-q)).exp
  have hder2 : HasDerivAt (fun z ↦ exp ((-q) * (z - zp)) - exp ((-q) * (z + zp))) _ zp :=
    (((hasDerivAt_id' _).sub_const zp).const_mul (-q)).exp.fun_sub (((hasDerivAt_id' _).add_const zp).const_mul (-q)).exp
  rw [hder1.deriv, hder2.deriv]
  simp
  ring

/-- The derivative of −log X, which stands for 2q₁d, with respect to y1 at fixed y2, multiplied by y1, is (1 + X)/X. -/
theorem gate_distance_sensitivity_to_first_reading (y1 y2 X : ℝ) (hy1 : 0 < y1) (hy2 : 0 < y2) (hne : X ≠ 0) (eX : X = 2 * y2 / y1 - 1) :
    deriv (fun y1 ↦ -log (2 * y2 / y1 - 1)) y1 * y1 = (1 + X) / X := by
  subst eX
  have hder : HasDerivAt (fun y1 ↦ -log (2 * y2 / y1 - 1)) _ y1 :=
    ((((hasDerivAt_const _ (2 * y2)).fun_div (hasDerivAt_id' _) (by positivity)).sub_const 1).log (by positivity)).fun_neg
  rw [hder.deriv]
  field_simp
  ring

/-- The derivative of −log X, which stands for 2q₁d, with respect to y2 at fixed y1, multiplied by y2, is −(1 + X)/X. -/
theorem gate_distance_sensitivity_to_second_reading (y1 y2 X : ℝ) (hy1 : 0 < y1) (hy2 : 0 < y2) (hne : X ≠ 0) (eX : X = 2 * y2 / y1 - 1) :
    deriv (fun y2 ↦ -log (2 * y2 / y1 - 1)) y2 * y2 = (-(1 + X)) / X := by
  subst eX
  have hder : HasDerivAt (fun y2 ↦ -log (2 * y2 / y1 - 1)) _ y2 :=
    (((((hasDerivAt_id' _).const_mul 2).div_const y1).sub_const 1).log (by positivity)).fun_neg
  rw [hder.deriv]
  ring

/-- The relative change of K, and so of the inferred dielectric constant, per relative change of y1 at fixed y2 is 2X/(1 − X) to first order. -/
theorem dielectric_constant_sensitivity_to_first_reading (y1 y2 X K : ℝ) (hy1 : 0 < y1) (hy2 : 0 < y2) (hne : K ≠ 0) (hne1 : 1 - X ≠ 0)
    (eX : X = 2 * y2 / y1 - 1) (eK : K = (1 - X) / y1) :
    deriv (fun y1 ↦ (1 - (2 * y2 / y1 - 1)) / y1) y1 * y1 / K = 2 * X / (1 - X) := by
  subst eK eX
  have hder : HasDerivAt (fun y1 ↦ (1 - (2 * y2 / y1 - 1)) / y1) _ y1 :=
    ((((hasDerivAt_const _ (2 * y2)).fun_div (hasDerivAt_id' _) (by positivity)).sub_const 1).const_sub 1).fun_div (hasDerivAt_id' _) (by positivity)
  rw [hder.deriv]
  field_simp
  ring

/-- The relative change of K, and so of the inferred dielectric constant, per relative change of y2 at fixed y1 is −(1 + X)/(1 − X) to first order. -/
theorem dielectric_constant_sensitivity_to_second_reading (y1 y2 X K : ℝ) (hy1 : 0 < y1) (hy2 : 0 < y2) (hne : K ≠ 0) (hne1 : 1 - X ≠ 0)
    (eX : X = 2 * y2 / y1 - 1) (eK : K = (1 - X) / y1) :
    deriv (fun y2 ↦ (1 - (2 * y2 / y1 - 1)) / y1) y2 * y2 / K = (-(1 + X)) / (1 - X) := by
  subst eK eX
  have hder : HasDerivAt (fun y2 ↦ (1 - (2 * y2 / y1 - 1)) / y1) _ y2 :=
    (((((hasDerivAt_id' _).const_mul 2).div_const y1).sub_const 1).const_sub 1).div_const y1
  rw [hder.deriv]
  field_simp
  ring

/-- The relative change of the predicted third reading P per relative change of y2 at fixed y1 is (1 + 2X)(1 + X)/(1 + X + X²) to first order. -/
theorem predicted_third_reading_sensitivity_to_second_reading (y1 y2 X P : ℝ) (hy1 : 0 < y1) (hy2 : 0 < y2) (hne : P ≠ 0) (hne1 : 1 + X + X ^ 2 ≠ 0)
    (eX : X = 2 * y2 / y1 - 1) (eP : P = y1 * (1 + X + X ^ 2) / 3) :
    deriv (fun y2 ↦ y1 * (1 + (2 * y2 / y1 - 1) + (2 * y2 / y1 - 1) ^ 2) / 3) y2 * y2 / P = (1 + 2 * X) * (1 + X) / (1 + X + X ^ 2) := by
  subst eP eX
  have hder : HasDerivAt (fun y2 ↦ y1 * (1 + (2 * y2 / y1 - 1) + (2 * y2 / y1 - 1) ^ 2) / 3) _ y2 :=
    (((((((hasDerivAt_id' _).const_mul 2).div_const y1).sub_const 1).const_add 1).fun_add (((((hasDerivAt_id' _).const_mul 2).div_const y1).sub_const 1).fun_pow 2)).const_mul y1).div_const 3
  rw [hder.deriv]
  grind

end CoulombInteractionNearAMetalGate
